import Mathlib

/-!
# Point-charge model of the coupling between two singlet–triplet qubits

Two GaAs double quantum dots, each holding two electrons, interact electrostatically. The four dots are modelled as points on a line in a uniform dielectric of relative permittivity κ, without screening by gates. ds > 0 is the spacing within each double dot, and Ls > 0 is the distance between the two inner dots. The inner dots hold 1 + m1 and 1 + m2 electrons, the outer dots 1 − m1 and 1 − m2. Physically, m1 or m2 is 1 if both electrons of that double dot occupy its inner dot, and 0 if each dot holds one. Us is the Coulomb energy between the double dots divided by C = e²/(4πε₀κ). Es is the coupling energy, the extra energy when m1 = m2 = 1, divided by C. It is the coefficient of m1·m2 in Us; its form Es = 2ds²/[Ls(Ls + ds)(Ls + 2ds)] is taken as a premise.
-/

open Real

namespace PointChargeModelOfTheCoupling

/-- In the Coulomb energy between the double dots, the two inner–outer pairs at distance Ls + ds combine into the single term 2(1 − m1·m2)/(Ls + ds), alongside the inner–inner and outer–outer terms. -/
theorem coulomb_energy_between_double_dots (m1 m2 Ls ds Us : ℝ) (hLs : 0 < Ls) (hds : 0 < ds)
    (eUs : Us = (1 + m1) * (1 + m2) / Ls + ((1 - m1) * (1 + m2) + (1 + m1) * (1 - m2)) / (Ls + ds) + (1 - m1) * (1 - m2) / (Ls + 2 * ds)) :
    Us = (1 + m1) * (1 + m2) / Ls + 2 * (1 - m1 * m2) / (Ls + ds) + (1 - m1) * (1 - m2) / (Ls + 2 * ds) := by
  subst eUs
  ring

/-- At fixed spacing ds, the negative logarithmic derivative of the coupling energy with respect to the distance between the inner dots is −(Ls/Es)·∂Es/∂Ls = 1 + Ls/(Ls + ds) + Ls/(Ls + 2ds). -/
theorem coupling_energy_log_derivative_in_inner_dot_distance (Ls ds Es : ℝ) (hLs : 0 < Ls) (hds : 0 < ds)
    (eEs : Es = 2 * ds ^ 2 / (Ls * (Ls + ds) * (Ls + 2 * ds))) :
    (-Ls) * deriv (fun Ls ↦ 2 * ds ^ 2 / (Ls * (Ls + ds) * (Ls + 2 * ds))) Ls / Es = 1 + Ls / (Ls + ds) + Ls / (Ls + 2 * ds) := by
  subst eEs
  have hder : HasDerivAt (fun Ls ↦ 2 * ds ^ 2 / (Ls * (Ls + ds) * (Ls + 2 * ds))) _ Ls :=
    (hasDerivAt_const _ (2 * ds ^ 2)).fun_div (((hasDerivAt_id' _).fun_mul ((hasDerivAt_id' _).add_const ds)).fun_mul ((hasDerivAt_id' _).add_const (2 * ds))) (by positivity)
  rw [hder.deriv]
  field_simp
  ring

/-- At fixed distance Ls, the logarithmic derivative of the coupling energy with respect to the spacing within each double dot is (ds/Es)·∂Es/∂ds = Ls/(Ls + ds) + Ls/(Ls + 2ds). -/
theorem coupling_energy_log_derivative_in_dot_spacing (Ls ds Es : ℝ) (hLs : 0 < Ls) (hds : 0 < ds)
    (eEs : Es = 2 * ds ^ 2 / (Ls * (Ls + ds) * (Ls + 2 * ds))) :
    ds * deriv (fun ds ↦ 2 * ds ^ 2 / (Ls * (Ls + ds) * (Ls + 2 * ds))) ds / Es = Ls / (Ls + ds) + Ls / (Ls + 2 * ds) := by
  subst eEs
  have hder : HasDerivAt (fun ds ↦ 2 * ds ^ 2 / (Ls * (Ls + ds) * (Ls + 2 * ds))) _ ds :=
    (((hasDerivAt_id' _).fun_pow 2).const_mul 2).fun_div ((((hasDerivAt_id' _).const_add Ls).const_mul Ls).fun_mul (((hasDerivAt_id' _).const_mul 2).const_add Ls)) (by positivity)
  rw [hder.deriv]
  field_simp
  ring

end PointChargeModelOfTheCoupling
